import Mathlib

/-!
# Voltage overshoot of a junction capacitance ringing with a loop inductance

A constant supply voltage U is switched onto a lossless series loop of an inductance L and a reverse-biased junction, starting from zero voltage, charge and current. At junction voltage y the differential capacitance is K(y+b)^(−mm), with K a constant, b the built-in voltage and mm the capacitance exponent (1/2 for an abrupt junction). The energy balance is LI²/2 = Uq − E, with current I, passed charge q and stored energy E. The voltage peaks when I returns to zero. For b = 0 and mm < 1 the peak is U(2−mm)/(1−mm). For an abrupt junction, r = √(y+b) and r0 = √b. Ps is the punch-through voltage, at which a uniformly doped drift layer with b = 0 becomes fully depleted; above it the capacitance stays at C_P. The theorems check algebra and calculus steps in this model.
-/

open Real

namespace VoltageOvershootOfAJunctionCapacitance

/-- The peak-to-supply voltage ratio (2 − mm)/(1 − mm) for zero built-in voltage exceeds 1 by 1/(1 − mm). -/
theorem relative_overshoot_eq_inv_one_sub_exponent (mm : ℝ) (hmm : 0 < mm) (hne : 1 - mm ≠ 0) :
    (2 - mm) / (1 - mm) - 1 = 1 / (1 - mm) := by
  field_simp
  ring

/-- For an abrupt junction, the inductor energy 2K(U + b)(r − r0) − (2/3)K(r³ − r0³), with r = √(y + b) and r0 = √b, has derivative (U − y)K/√(y + b) with respect to the junction voltage y > 0. This is U − y times the capacitance. -/
theorem deriv_abrupt_inductor_energy_wrt_voltage (y K U b : ℝ) (hy : 0 < y) (hK : 0 < K) (hU : 0 < U) (hb : 0 < b) :
    deriv (fun y ↦ 2 * K * (U + b) * (√(y + b) - √b) - 2 / 3 * K * ((√(y + b)) ^ 3 - (√b) ^ 3)) y = (U - y) * K / √(y + b) := by
  have hder : HasDerivAt (fun y ↦ 2 * K * (U + b) * (√(y + b) - √b) - 2 / 3 * K * ((√(y + b)) ^ 3 - (√b) ^ 3)) _ y :=
    (((((hasDerivAt_id' _).add_const b).sqrt (by positivity)).sub_const (√b)).const_mul (2 * K * (U + b))).fun_sub ((((((hasDerivAt_id' _).add_const b).sqrt (by positivity)).fun_pow 3).sub_const ((√b) ^ 3)).const_mul (2 / 3 * K))
  rw [hder.deriv]
  rw [Real.sq_sqrt (by positivity)]
  ring

/-- The term r³ − r0³ in the energy balance of the abrupt junction factors as (r − r0)(r² + r·r0 + r0²). -/
theorem initial_root_factors_out_of_cubic_term (r r0 : ℝ) (hr : 0 < r) (hr0 : 0 < r0) :
    (r - r0) * (r ^ 2 + r * r0 + r0 ^ 2) = r ^ 3 - r0 ^ 3 := by
  ring

/-- With r0 = √b, the value r = (√(12U + 9b) − √b)/2 satisfies the zero-current condition r² + r·r0 + r0² = 3(U + b) of the abrupt junction. -/
theorem peak_root_solves_zero_current_quadratic (U b : ℝ) (hU : 0 < U) (hb : 0 < b) :
    ((√(12 * U + 9 * b) - √b) / 2) ^ 2 + √b * (√(12 * U + 9 * b) - √b) / 2 + b = 3 * (U + b) := by
  grind

/-- The expression 3U + 3b/2 − √(12Ub + 9b²)/2 for the peak voltage of an abrupt junction has derivative (3/2)(1 − (2U + 3b)/√((2U + 3b)² − 4U²)) with respect to the built-in voltage b > 0. -/
theorem deriv_peak_voltage_wrt_built_in_voltage (U b : ℝ) (hU : 0 < U) (hb : 0 < b) (hne : √((2 * U + 3 * b) ^ 2 - 4 * U ^ 2) ≠ 0) :
    deriv (fun b ↦ 3 * U + 3 * b / 2 - √(12 * U * b + 9 * b ^ 2) / 2) b = 3 / 2 * (1 - (2 * U + 3 * b) / √((2 * U + 3 * b) ^ 2 - 4 * U ^ 2)) := by
  have hder : HasDerivAt (fun b ↦ 3 * U + 3 * b / 2 - √(12 * U * b + 9 * b ^ 2) / 2) _ b :=
    ((((hasDerivAt_id' _).const_mul 3).div_const 2).const_add (3 * U)).fun_sub (((((hasDerivAt_id' _).const_mul (12 * U)).fun_add (((hasDerivAt_id' _).fun_pow 2).const_mul 9)).sqrt (by positivity)).div_const 2)
  rw [hder.deriv]
  ring

/-- With the punch-through values q/C_P = 2Ps and E/C_P = Ps²/2 + Ps²/6, the inductor energy divided by C_P, (Uq − E)/C_P, equals (2/3)Ps(3U − Ps). -/
theorem inductor_energy_at_punch_through (U Ps : ℝ) (hU : 0 < U) (hPs : 0 < Ps) :
    U * 2 * Ps - (Ps ^ 2 / 2 + Ps ^ 2 / 6) = 2 / 3 * Ps * (3 * U - Ps) := by
  ring

end VoltageOvershootOfAJunctionCapacitance
